import Mathlib

/-!
# Charging a DRAM cell towards the threshold-limited one level

A DRAM storage capacitance CC charges through a square-law NMOS transistor (gradual channel, drift, constant mobility mm, length LL, gate capacitance per length cc, gain factor bb = mm·cc/LL). Vg is the wordline voltage, Vs the storage-node voltage, Vt+(nn−1)·Vs the threshold, nn the body factor, tt time. The deficit is Vm−Vs, with Vm = (Vg−Vt)/nn; the bitline is at least Vm unless stated otherwise. ua is the initial deficit, except in the empty-cell theorems (Vs initially 0), where ua = Vg−Vt. kk = nn·bb/(2·CC); τ = 1/(kk·initial deficit). For a bitline below Vm, dd is Vm minus the bitline voltage, and ya the bitline voltage minus the initial Vs. In the distributed channel, xx is distance from the node; Vm minus the channel potential is taken as ua·√gg/(1+tt/ts), with squared profile gg (1 at the node), time constant ts, pp = τ/ts and et = nn·cc·LL/CC.
-/

open Real

namespace ChargingADramCellTowardsThe

/-- With a threshold that rises linearly with the source voltage, the gate overdrive equals nn times the deficit Vm − Vs. -/
theorem gate_overdrive_eq_body_factor_mul_deficit (nn Vg Vt Vs : ℝ) (hnn : 0 < nn) (hVg : 0 < Vg) (hVt : 0 < Vt) (hVs : 0 < Vs) :
    Vg - Vs - (Vt + (nn - 1) * Vs) = nn * ((Vg - Vt) / nn - Vs) := by
  field_simp
  ring

/-- The deficit u = ua/(1 + nn·bb·ua·tt/(2·CC)) satisfies the node equation at positive times: CC times the time derivative of −u equals the saturation current (nn·bb/2)·u². -/
theorem algebraic_deficit_solves_node_equation (nn bb CC ua tt : ℝ) (hnn : 0 < nn) (hbb : 0 < bb) (hCC : 0 < CC) (hua : 0 < ua)
    (htt : 0 < tt) :
    CC * deriv (fun tt ↦ (-ua) / (1 + nn * bb * ua * tt / (2 * CC))) tt = nn * bb / 2 * (ua / (1 + nn * bb * ua * tt / (2 * CC))) ^ 2 := by
  have hder : HasDerivAt (fun tt ↦ (-ua) / (1 + nn * bb * ua * tt / (2 * CC))) _ tt :=
    (hasDerivAt_const _ (-ua)).fun_div ((((hasDerivAt_id' _).const_mul (nn * bb * ua)).div_const (2 * CC)).const_add 1) (by positivity)
  rw [hder.deriv]
  field_simp
  ring

/-- At the time (1 + 2 + 4)·τ, with τ = 1/(kk·ua), the deficit ua/(1 + kk·ua·tt) equals one eighth of its initial value. -/
theorem deficit_is_one_eighth_after_seven_tau (ua kk : ℝ) (hua : 0 < ua) (hkk : 0 < kk) :
    ua / (1 + kk * ua * ((1 + 2 + 4) / (kk * ua))) = ua / 8 := by
  field_simp
  ring

/-- For an initially empty cell, with ua = Vg − Vt, the level Vm = ua/nn minus the algebraic deficit equals Vm·tt/(tt + τ). The time scale τ = 2·CC/(bb·ua) does not contain nn. -/
theorem empty_cell_charging_curve (nn bb CC ua tt : ℝ) (hnn : 0 < nn) (hbb : 0 < bb) (hCC : 0 < CC) (hua : 0 < ua)
    (htt : 0 < tt) :
    ua / nn - ua / nn / (1 + nn * bb * (ua / nn) * tt / (2 * CC)) = ua / nn * tt / (tt + 2 * CC / (bb * ua)) := by
  field_simp
  ring

/-- For an initially empty cell at fixed bb, CC and ua = Vg − Vt, the algebraic charging curve for body factor nn is the curve for body factor 1 divided by nn. -/
theorem empty_cell_curve_scales_inversely_with_body_factor (nn bb CC ua tt : ℝ) (hnn : 0 < nn) (hbb : 0 < bb) (hCC : 0 < CC) (hua : 0 < ua)
    (htt : 0 < tt) :
    ua / nn - ua / nn / (1 + nn * bb * (ua / nn) * tt / (2 * CC)) = (ua - ua / (1 + bb * ua * tt / (2 * CC))) / nn := by
  field_simp

/-- For a bitline below Vm, the bitline-to-node voltage difference y = 2·dd·ya/((ya + 2·dd)·exp(2·kk·dd·tt) − ya) satisfies dy/dtt = −kk·y·(y + 2·dd) at positive times where its denominator is nonzero. -/
theorem low_bitline_solution_satisfies_node_equation (tt kk dd ya : ℝ) (htt : 0 < tt) (hkk : 0 < kk) (hdd : 0 < dd) (hya : 0 < ya)
    (hne : (ya + 2 * dd) * exp (2 * kk * dd * tt) - ya ≠ 0) :
    deriv (fun tt ↦ 2 * dd * ya / ((ya + 2 * dd) * exp (2 * kk * dd * tt) - ya)) tt = (-kk) * (2 * dd * ya / ((ya + 2 * dd) * exp (2 * kk * dd * tt) - ya)) * (2 * dd * ya / ((ya + 2 * dd) * exp (2 * kk * dd * tt) - ya) + 2 * dd) := by
  have hder : HasDerivAt (fun tt ↦ 2 * dd * ya / ((ya + 2 * dd) * exp (2 * kk * dd * tt) - ya)) _ tt :=
    (hasDerivAt_const _ (2 * dd * ya)).fun_div ((((hasDerivAt_id' _).const_mul (2 * kk * dd)).exp.const_mul (ya + 2 * dd)).sub_const ya) hne
  rw [hder.deriv]
  grind

/-- Take the deficit u = ua/(1 + tt/ts) and the linear squared profile gg = 1 − pp·xx/LL, with pp = 2·CC/(nn·bb·ua·ts). Then CC·du/dtt equals mm·nn·cc/2 times the derivative of u²·gg with respect to xx, which is the form of the current balance at the storage node. -/
theorem linear_squared_profile_satisfies_node_current_balance (nn CC ua tt xx LL mm cc ts : ℝ) (hnn : 0 < nn) (hCC : 0 < CC) (hua : 0 < ua)
    (htt : 0 < tt) (hxx : 0 < xx) (hLL : 0 < LL) (hmm : 0 < mm) (hcc : 0 < cc) (hts : 0 < ts) :
    CC * deriv (fun tt ↦ ua / (1 + tt / ts)) tt = mm * nn * cc / 2 * deriv (fun xx ↦ (ua / (1 + tt / ts)) ^ 2 * (1 - 2 * CC / (nn * (mm * cc / LL) * ua * ts) * xx / LL)) xx := by
  have hder1 : HasDerivAt (fun tt ↦ ua / (1 + tt / ts)) _ tt :=
    (hasDerivAt_const _ ua).fun_div (((hasDerivAt_id' _).div_const ts).const_add 1) (by positivity)
  have hder2 : HasDerivAt (fun xx ↦ (ua / (1 + tt / ts)) ^ 2 * (1 - 2 * CC / (nn * (mm * cc / LL) * ua * ts) * xx / LL)) _ xx :=
    ((((hasDerivAt_id' _).const_mul (2 * CC / (nn * (mm * cc / LL) * ua * ts))).div_const LL).const_sub 1).const_mul ((ua / (1 + tt / ts)) ^ 2)
  rw [hder1.deriv, hder2.deriv]
  field_simp
  ring

/-- For positive gg, half of the expression pp² + (4/3)·et·pp·(1 − (√gg)³), which stands for the squared slope of gg in xx/LL, has the derivative −et·pp·√gg with respect to gg. This is the right side of the profile equation gg″ = −et·pp·√gg. -/
theorem derivative_of_profile_first_integral (pp et gg : ℝ) (hpp : 0 < pp) (het : 0 < et) (hgg : 0 < gg) :
    deriv (fun gg ↦ (pp ^ 2 + 4 * et * pp * (1 - (√gg) ^ 3) / 3) / 2) gg = (-et) * pp * √gg := by
  have hder : HasDerivAt (fun gg ↦ (pp ^ 2 + 4 * et * pp * (1 - (√gg) ^ 3) / 3) / 2) _ gg :=
    (((((((hasDerivAt_id' _).sqrt (by positivity)).fun_pow 3).const_sub 1).const_mul (4 * et * pp)).div_const 3).const_add (pp ^ 2)).div_const 2
  rw [hder.deriv]
  field_simp
  ring

end ChargingADramCellTowardsThe
